import Mathlib

/-!
# Window between missing and bridging contact holes with a Gaussian spread in hole width

Contact holes are printed in a resist at fixed pitch. A hole with width offset x (positive for wider holes) is modelled as missing at rate p₀ exp(−A x) and bridging at rate p₀ exp(B x). A and B are positive slopes, and p₀ is the rate at which the two cross. Across the field x = u + d, where u is the mean offset and d is a Gaussian deviation with mean zero and standard deviation S > 0. Averaging over d gives the missing rate p₀ exp(−A u + A²S²/2) and the bridging rate p₀ exp(B u + B²S²/2). Both must stay below a limit p* > p₀, and G = ln(p*/p₀) > 0. This requires −G/A + A S²/2 < u < G/B − B S²/2. The theorems are algebraic steps; the averaged rates and these window edges are taken as given.
-/

open Real

namespace WindowBetweenMissingAndBridgingContact

/-- The exponent −A d − d²/(2S²) of the Gaussian-weighted missing rate equals the exponent of a Gaussian of the same width centred at d = −A S², plus the constant A²S²/2. -/
theorem complete_square_in_missing_rate_exponent (A S d : ℝ) (hA : 0 < A) (hS : 0 < S) :
    (-A) * d - d ^ 2 / (2 * S ^ 2) = (-(d + A * S ^ 2) ^ 2) / (2 * S ^ 2) + A ^ 2 * S ^ 2 / 2 := by
  field_simp
  ring

/-- At the mean offset u = (A − B)S²/2, the averaged missing rate divided by p₀ equals exp(A B S²/2). -/
theorem averaged_missing_rate_at_shifted_crossing (A B S : ℝ) (hA : 0 < A) (hB : 0 < B) (hS : 0 < S) :
    exp ((-A) * (A - B) * S ^ 2 / 2 + A ^ 2 * S ^ 2 / 2) = exp (A * B * S ^ 2 / 2) := by
  ring

/-- At the mean offset u = (A − B)S²/2, the averaged bridging rate divided by p₀ also equals exp(A B S²/2). -/
theorem averaged_bridging_rate_at_shifted_crossing (A B S : ℝ) (hA : 0 < A) (hB : 0 < B) (hS : 0 < S) :
    exp (B * (A - B) * S ^ 2 / 2 + B ^ 2 * S ^ 2 / 2) = exp (A * B * S ^ 2 / 2) := by
  ring

/-- The wide edge of the window, G/B − B S²/2, minus its narrow edge, −G/A + A S²/2, equals (1/A + 1/B)(G − A B S²/2). -/
theorem window_width_with_gaussian_spread (A B S G : ℝ) (hA : 0 < A) (hB : 0 < B) (hS : 0 < S) (hG : 0 < G) :
    G / B - B * S ^ 2 / 2 - ((-G) / A + A * S ^ 2 / 2) = (1 / A + 1 / B) * (G - A * B * S ^ 2 / 2) := by
  field_simp
  ring

end WindowBetweenMissingAndBridgingContact
